import Mathlib

/-!
# Scaled velocity equation and exponent relation for Barkhausen pulses of a ferroelectric domain wall

A flat ferroelectric domain wall without inertia or thermal noise separates domains of polarisation ±P. The applied field rises at rate rr. At displacement x and velocity v, the wall feels the field pressure 2·P·rr·t, friction −et·v, a depolarising pressure −ks·x, and a Brownian pinning pressure whose increments have variance 2·Ds·|Δx|. For forward motion, pressure balance gives the Itô equation et·dv = (2·P·rr − ks·v)·dt + √(2·Ds·v)·dB, with B a standard Wiener process.

Time is measured in units t₀ = et/ks and velocity in units v₀ = Ds/(ks·et); u = v/v₀ is the scaled velocity. The scaled ramp rate is cc = 2·P·et·rr/Ds. For 0 < cc < 1 the wall moves in pulses, whose durations and sizes have power-law exponents 2 − cc and (3 − cc)/2, taken as given here. All variables are positive.
-/

open Real

namespace ScaledVelocityEquationAndExponentRelation

/-- The drift (2·P·rr − ks·v)/et of the wall velocity at v = u·v₀, multiplied by t₀/v₀, equals 2·P·et·rr/Ds − u, the scaled ramp rate minus the scaled velocity. -/
theorem scaled_velocity_drift (u P rr et ks Ds : ℝ) (hu : 0 < u) (hP : 0 < P) (hrr : 0 < rr) (het : 0 < et)
    (hks : 0 < ks) (hDs : 0 < Ds) :
    (2 * P * rr - ks * u * Ds / (ks * et)) / et * (et / ks) / (Ds / (ks * et)) = 2 * P * et * rr / Ds - u := by
  field_simp

/-- The variance per unit time 2·Ds·v/et² of the velocity noise at v = u·v₀, multiplied by t₀/v₀², equals 2u. -/
theorem scaled_velocity_noise_variance_rate (u et ks Ds : ℝ) (hu : 0 < u) (het : 0 < et) (hks : 0 < ks) (hDs : 0 < Ds) :
    2 * Ds * u * (Ds / (ks * et)) / et ^ 2 * (et / ks) / (Ds / (ks * et)) ^ 2 = 2 * u := by
  field_simp

/-- Twice the pulse size exponent (3 − cc)/2, minus one, equals the pulse duration exponent 2 − cc. -/
theorem duration_exponent_eq_twice_size_exponent_sub_one (cc : ℝ) (hcc : 0 < cc) :
    2 * ((3 - cc) / 2) - 1 = 2 - cc := by
  ring

end ScaledVelocityEquationAndExponentRelation
